import Mathlib

/-!
# The barrier to self-trapping of a hole by short-range lattice coupling

A hole of mass ms in a parabolic band has a normalised Gaussian envelope ψ ∝ exp(−πr²/ℓ²), whose width ℓ cannot fall below the cutoff ac; x = ac/ℓ runs from 0 (free) to 1 (one site). The hole density rho = ψ² couples locally, with deformation potential Ds, to the static dilation dl of an elastic continuum of stiffness Ks. With the lattice relaxed, the energy is E(x) = Bx² − Sx³. Here B = 3π·hb²/(2·ms·ac²) (written Bs or Bf) is the one-site confinement cost, S = Ds²/(2·Ks·ac³) (Ss or Sf) the one-site relaxation energy, and hb is ħ. For S > 2B/3, x = 1 is the self-trapped state and E has a maximum at xb, where the width is lbs. Its height above the free state is the trapping barrier (Ebs, Ebc), and above the self-trapped state the escape barrier (Eescs).
-/

open Real

namespace TheBarrierToSelfTrappingOf

/-- The coupling and elastic energy densities add up to (Ks/2)·(dl + Ds·rho/Ks)² minus the term Ds²·rho²/(2·Ks), which does not depend on the dilation. -/
theorem coupling_plus_elastic_energy_completed_square (Ds Ks rho dl : ℝ) (hDs : 0 < Ds) (hKs : 0 < Ks) (hrho : 0 < rho) :
    Ds * dl * rho + Ks * dl ^ 2 / 2 = Ks / 2 * (dl + Ds * rho / Ks) ^ 2 - Ds ^ 2 * rho ^ 2 / (2 * Ks) := by
  field_simp
  ring

/-- At x > 0, the slope of the energy E(x) = Bx² − Sx³ with respect to x is x(2B − 3Sx). -/
theorem adiabatic_energy_slope (x Bs Ss : ℝ) (hx : 0 < x) (hBs : 0 < Bs) (hSs : 0 < Ss) :
    deriv (fun x ↦ Bs * x ^ 2 - Ss * x ^ 3) x = x * (2 * Bs - 3 * Ss * x) := by
  have hder : HasDerivAt (fun x ↦ Bs * x ^ 2 - Ss * x ^ 3) _ x :=
    (((hasDerivAt_id' _).fun_pow 2).const_mul Bs).fun_sub (((hasDerivAt_id' _).fun_pow 3).const_mul Ss)
  rw [hder.deriv]
  ring

/-- At xb = 2B/(3S), the confinement cost Bx² and the relaxation gain Sx³ have the same derivative with respect to x. -/
theorem cost_and_gain_slopes_equal_at_xb (Bs Ss xb : ℝ) (hBs : 0 < Bs) (hSs : 0 < Ss) (exb : xb = 2 * Bs / (3 * Ss)) :
    deriv (fun x ↦ Bs * x ^ 2) xb = deriv (fun x ↦ Ss * x ^ 3) xb := by
  subst exb
  have hder1 : HasDerivAt (fun x ↦ Bs * x ^ 2) _ (2 * Bs / (3 * Ss)) :=
    ((hasDerivAt_id' _).fun_pow 2).const_mul Bs
  have hder2 : HasDerivAt (fun x ↦ Ss * x ^ 3) _ (2 * Bs / (3 * Ss)) :=
    ((hasDerivAt_id' _).fun_pow 3).const_mul Ss
  rw [hder1.deriv, hder2.deriv]
  grind

/-- The energy Bx² − Sx³ at xb = 2B/(3S) equals 4B³/(27S²), the expression for the trapping barrier. -/
theorem energy_at_xb_eq_trapping_barrier (Bs Ss Ebs xb : ℝ) (hBs : 0 < Bs) (hSs : 0 < Ss)
    (eEbs : Ebs = 4 * Bs ^ 3 / (27 * Ss ^ 2)) (exb : xb = 2 * Bs / (3 * Ss)) :
    Bs * xb ^ 2 - Ss * xb ^ 3 = Ebs := by
  subst exb eEbs
  field_simp
  ring

/-- At the threshold S = 2B/3, the barrier expression 4B³/(27S²) equals B/3. -/
theorem trapping_barrier_at_metastability_threshold (Bs : ℝ) (hBs : 0 < Bs) :
    4 * Bs ^ 3 / (27 * (2 * Bs / 3) ^ 2) = Bs / 3 := by
  field_simp
  ring

/-- At S = B, the trapping barrier 4B³/(27S²) equals 4B/27. -/
theorem trapping_barrier_at_stability_threshold (Bs : ℝ) (hBs : 0 < Bs) :
    4 * Bs ^ 3 / (27 * Bs ^ 2) = 4 * Bs / 27 := by
  field_simp

/-- With xb = 2B/(3S), the energy difference E(xb) − E(1) equals (3S − 2B)²(3S + B)/(27S²), the expression for the escape barrier. -/
theorem energy_at_xb_minus_one_site_energy_eq_escape_barrier (Bs Ss Eescs xb : ℝ) (hBs : 0 < Bs) (hSs : 0 < Ss)
    (eEescs : Eescs = (3 * Ss - 2 * Bs) ^ 2 * (3 * Ss + Bs) / (27 * Ss ^ 2))
    (exb : xb = 2 * Bs / (3 * Ss)) :
    Bs * xb ^ 2 - Ss * xb ^ 3 - (Bs * 1 ^ 2 - Ss * 1 ^ 3) = Eescs := by
  subst exb eEescs
  field_simp
  ring

/-- The expanded form (4B³ − 27BS² + 27S³)/(27S²) of the escape barrier equals the factored form (3S − 2B)²(3S + B)/(27S²). -/
theorem escape_barrier_factorisation (Bs Ss Eescs : ℝ) (hBs : 0 < Bs) (hSs : 0 < Ss)
    (eEescs : Eescs = (3 * Ss - 2 * Bs) ^ 2 * (3 * Ss + Bs) / (27 * Ss ^ 2)) :
    (4 * Bs ^ 3 - 27 * Bs * Ss ^ 2 + 27 * Ss ^ 3) / (27 * Ss ^ 2) = Eescs := by
  subst eEescs
  ring

/-- With B and S written in the model parameters, the trapping barrier 4B³/(27S²) equals 2π³·hb⁶·Ks²/(ms³·Ds⁴), which does not contain the cutoff. -/
theorem trapping_barrier_independent_of_cutoff (ac ms hb Ds Ks Bf Ebc Sf : ℝ) (hac : 0 < ac) (hms : 0 < ms) (hhb : 0 < hb)
    (hDs : 0 < Ds) (hKs : 0 < Ks) (eBf : Bf = 3 * π * hb ^ 2 / (2 * ms * ac ^ 2))
    (eEbc : Ebc = 2 * π ^ 3 * hb ^ 6 * Ks ^ 2 / (ms ^ 3 * Ds ^ 4))
    (eSf : Sf = Ds ^ 2 / (2 * Ks * ac ^ 3)) :
    4 * Bf ^ 3 / (27 * Sf ^ 2) = Ebc := by
  subst eSf eEbc eBf
  field_simp
  ring

/-- Doubling the hole mass at fixed stiffness and deformation potential divides the barrier expression 2π³·hb⁶·Ks²/(ms³·Ds⁴) by 8. -/
theorem doubling_mass_divides_barrier_by_eight (ms hb Ds Ks Ebc : ℝ) (hms : 0 < ms) (hhb : 0 < hb) (hDs : 0 < Ds) (hKs : 0 < Ks)
    (eEbc : Ebc = 2 * π ^ 3 * hb ^ 6 * Ks ^ 2 / (ms ^ 3 * Ds ^ 4)) :
    2 * π ^ 3 * hb ^ 6 * Ks ^ 2 / ((2 * ms) ^ 3 * Ds ^ 4) = Ebc / 8 := by
  subst eEbc
  ring

/-- The envelope width ac/xb at xb = 2B/(3S) equals lbs = ms·Ds²/(2π·hb²·Ks), which does not contain the cutoff. -/
theorem width_at_barrier_top_independent_of_cutoff (ac ms hb Ds Ks Bf Sf lbs : ℝ) (hac : 0 < ac) (hms : 0 < ms) (hhb : 0 < hb)
    (hDs : 0 < Ds) (hKs : 0 < Ks) (eBf : Bf = 3 * π * hb ^ 2 / (2 * ms * ac ^ 2))
    (eSf : Sf = Ds ^ 2 / (2 * Ks * ac ^ 3))
    (elbs : lbs = ms * Ds ^ 2 / (2 * π * hb ^ 2 * Ks)) :
    ac / (2 * Bf / (3 * Sf)) = lbs := by
  subst elbs eSf eBf
  field_simp

/-- The ratio S/B of the one-site relaxation energy to the one-site confinement cost equals 2·lbs/(3·ac), where lbs = ms·Ds²/(2π·hb²·Ks). -/
theorem coupling_ratio_from_barrier_width_and_cutoff (ac ms hb Ds Ks Bf Sf lbs : ℝ) (hac : 0 < ac) (hms : 0 < ms) (hhb : 0 < hb)
    (hDs : 0 < Ds) (hKs : 0 < Ks) (eBf : Bf = 3 * π * hb ^ 2 / (2 * ms * ac ^ 2))
    (eSf : Sf = Ds ^ 2 / (2 * Ks * ac ^ 3))
    (elbs : lbs = ms * Ds ^ 2 / (2 * π * hb ^ 2 * Ks)) :
    Sf / Bf = 2 * lbs / (3 * ac) := by
  subst elbs eSf eBf
  field_simp

end TheBarrierToSelfTrappingOf
